import Mathlib

/-!
# Electro-osmotic suppression of additive leakage through a cation-exchange membrane

A dilute neutral additive diffuses (coefficient Ds) through a uniform cation-exchange membrane (thickness Ls, area As) from catholyte (x = 0, concentration Cs) to anolyte (x = Ls, concentration Cas, volume Vs), against electro-osmotically dragged pore water moving at speed vs. Both solutions are well stirred and in equilibrium with the membrane faces, with partition coefficient Ks. For membrane concentration c(x), the flux towards the anolyte is −Ds·dc/dx − vs·c. Ps and p denote the Péclet number vs·Ls/Ds. Js and prof are the steady flux and c(x); Jls and prof0 are those for an additive-free anolyte.

Additive-free make-up water keeps Vs constant. The anode destroys additive at rate Q·Cas, and sg = Q/(As·P), with permeance P = Ks·Ds/Ls. With B(p) = p/(exp(p) − 1), Bp = B(p) and Bn = B(−p); yinf is the steady ratio Cas/Cs.
-/

open Real

namespace ElectroOsmoticSuppressionOfAdditiveLeakage

/-- For the profile c(x) = (Ks·Cs + Js/vs)·exp(−vs·x/Ds) − Js/vs, with Js = Ks·vs·(Cs − Cas·exp(Ps))/(exp(Ps) − 1), the flux by diffusion and drag equals Js at every x > 0. -/
theorem steady_profile_carries_constant_flux (x Ls Ds vs Ks Cs Cas Ps Js prof : ℝ) (hx : 0 < x) (hLs : 0 < Ls) (hDs : 0 < Ds)
    (hvs : 0 < vs) (hKs : 0 < Ks) (hCs : 0 < Cs) (hCas : 0 < Cas) (hne : exp Ps - 1 ≠ 0)
    (hne1 : exp (vs * Ls / Ds) - 1 ≠ 0) (ePs : Ps = vs * Ls / Ds)
    (eJs : Js = Ks * vs * (Cs - Cas * exp Ps) / (exp Ps - 1))
    (eprof : prof = (Ks * Cs + Js / vs) * exp ((-vs) * x / Ds) - Js / vs) :
    (-Ds) * deriv (fun x ↦ (Ks * Cs + Ks * vs * (Cs - Cas * exp (vs * Ls / Ds)) / (exp (vs * Ls / Ds) - 1) / vs) * exp ((-vs) * x / Ds) - Ks * vs * (Cs - Cas * exp (vs * Ls / Ds)) / (exp (vs * Ls / Ds) - 1) / vs) x - vs * prof = Js := by
  subst eprof eJs ePs
  have hder : HasDerivAt (fun x ↦ (Ks * Cs + Ks * vs * (Cs - Cas * exp (vs * Ls / Ds)) / (exp (vs * Ls / Ds) - 1) / vs) * exp ((-vs) * x / Ds) - Ks * vs * (Cs - Cas * exp (vs * Ls / Ds)) / (exp (vs * Ls / Ds) - 1) / vs) _ x :=
    ((((hasDerivAt_id' _).const_mul (-vs)).div_const Ds).exp.const_mul (Ks * Cs + Ks * vs * (Cs - Cas * exp (vs * Ls / Ds)) / (exp (vs * Ls / Ds) - 1) / vs)).sub_const (Ks * vs * (Cs - Cas * exp (vs * Ls / Ds)) / (exp (vs * Ls / Ds) - 1) / vs)
  rw [hder.deriv]
  field_simp
  ring

/-- At the catholyte face x = 0, the steady profile takes the partition equilibrium value Ks·Cs. -/
theorem steady_profile_value_at_catholyte_face (Ls Ds vs Ks Cs Cas : ℝ) (hLs : 0 < Ls) (hDs : 0 < Ds) (hvs : 0 < vs) (hKs : 0 < Ks)
    (hCs : 0 < Cs) (hCas : 0 < Cas) (hne : exp (vs * Ls / Ds) - 1 ≠ 0) :
    (Ks * Cs + Ks * vs * (Cs - Cas * exp (vs * Ls / Ds)) / (exp (vs * Ls / Ds) - 1) / vs) * exp ((-vs) * 0 / Ds) - Ks * vs * (Cs - Cas * exp (vs * Ls / Ds)) / (exp (vs * Ls / Ds) - 1) / vs = Ks * Cs := by
  norm_num

/-- The profile for an additive-free anolyte, c(x) = Ks·Cs·(exp(−vs·x/Ds) − exp(−Ps))/(1 − exp(−Ps)), carries the flux Jls = Ks·vs·Cs/(exp(Ps) − 1) at every x > 0. -/
theorem additive_free_anolyte_profile_carries_leakage_flux (x Ls Ds vs Ks Cs Ps Jls prof0 : ℝ) (hx : 0 < x) (hLs : 0 < Ls) (hDs : 0 < Ds)
    (hvs : 0 < vs) (hKs : 0 < Ks) (hCs : 0 < Cs) (hne : exp Ps - 1 ≠ 0)
    (hne1 : 1 - exp (-Ps) ≠ 0) (hne2 : 1 - exp (-(vs * Ls / Ds)) ≠ 0)
    (ePs : Ps = vs * Ls / Ds) (eJls : Jls = Ks * vs * Cs / (exp Ps - 1))
    (eprof0 : prof0 = Ks * Cs * (exp ((-vs) * x / Ds) - exp (-Ps)) / (1 - exp (-Ps))) :
    (-Ds) * deriv (fun x ↦ Ks * Cs * (exp ((-vs) * x / Ds) - exp (-(vs * Ls / Ds))) / (1 - exp (-(vs * Ls / Ds)))) x - vs * prof0 = Jls := by
  subst eprof0 eJls ePs
  have hder : HasDerivAt (fun x ↦ Ks * Cs * (exp ((-vs) * x / Ds) - exp (-(vs * Ls / Ds))) / (1 - exp (-(vs * Ls / Ds)))) _ x :=
    (((((hasDerivAt_id' _).const_mul (-vs)).div_const Ds).exp.sub_const (exp (-(vs * Ls / Ds)))).const_mul (Ks * Cs)).div_const (1 - exp (-(vs * Ls / Ds)))
  rw [hder.deriv]
  simp only [Real.exp_add, Real.exp_sub, Real.exp_neg]
  field_simp
  ring

/-- The anolyte time constant without anodic loss, given by the zero-current value Vs·Ls/(As·Ks·Ds) divided by B(−Ps), equals Vs·(1 − exp(−Ps))/(As·Ks·vs). -/
theorem anolyte_time_constant_without_anodic_loss (Ls Ds vs Ks Vs As Ps : ℝ) (hLs : 0 < Ls) (hDs : 0 < Ds) (hvs : 0 < vs) (hKs : 0 < Ks)
    (hVs : 0 < Vs) (hAs : 0 < As) (hne : (-Ps) / (exp (-Ps) - 1) ≠ 0)
    (hne1 : exp (-Ps) - 1 ≠ 0) (ePs : Ps = vs * Ls / Ds) :
    Vs * Ls / (As * Ks * Ds) / ((-Ps) / (exp (-Ps) - 1)) = Vs * (1 - exp (-Ps)) / (As * Ks * vs) := by
  subst ePs
  field_simp
  ring

/-- When the anolyte concentration is Cs·exp(−Ps), the steady profile reduces to the pure exponential Ks·Cs·exp(−vs·x/Ds). -/
theorem steady_profile_is_exponential_at_zero_flux_level (x Ls Ds vs Ks Cs Ps : ℝ) (hx : 0 < x) (hLs : 0 < Ls) (hDs : 0 < Ds) (hvs : 0 < vs)
    (hKs : 0 < Ks) (hCs : 0 < Cs) (hne : exp (vs * Ls / Ds) - 1 ≠ 0)
    (ePs : Ps = vs * Ls / Ds) :
    (Ks * Cs + Ks * vs * (Cs - Cs * exp (-Ps) * exp (vs * Ls / Ds)) / (exp (vs * Ls / Ds) - 1) / vs) * exp ((-vs) * x / Ds) - Ks * vs * (Cs - Cs * exp (-Ps) * exp (vs * Ls / Ds)) / (exp (vs * Ls / Ds) - 1) / vs = Ks * Cs * exp ((-vs) * x / Ds) := by
  subst ePs
  simp only [Real.exp_add, Real.exp_sub, Real.exp_neg]
  field_simp
  ring

/-- At the steady anolyte level with anodic loss, yinf = Bp/(Bn + sg), the membrane flux in units of P·Cs, Bp − Bn·yinf, equals its value Bp for an additive-free anolyte times the fraction sg/(Bn + sg). -/
theorem steady_flux_with_anodic_loss (p sg Bn Bp yinf : ℝ) (hp : 0 < p) (hsg : 0 < sg) (hne : exp (-p) - 1 ≠ 0)
    (hne1 : exp p - 1 ≠ 0) (hne2 : Bn + sg ≠ 0) (eBn : Bn = (-p) / (exp (-p) - 1))
    (eBp : Bp = p / (exp p - 1)) (eyinf : yinf = Bp / (Bn + sg)) :
    Bp - Bn * yinf = Bp * sg / (Bn + sg) := by
  subst eyinf eBp eBn
  grind

end ElectroOsmoticSuppressionOfAdditiveLeakage
